import Mathlib

/-!
# Landau levels and zero-field dispersion of a Bernal bilayer

Independent electrons in a Bernal bilayer are described in one valley by an in-plane velocity v and a single interlayer coupling γ₁, without interlayer bias. A field B normal to the layers enters through b = 2eħv²B/γ₁². The low-energy Landau levels with index n ≥ 2 have energies ±γ₁u, where u² = [1 + 2q − √(1 + 4q + b²)]/2 and q = (n − ½)b. In zero field, q stands for (ħvk/γ₁)² with wave number k, and u0 = (√(1 + 4q) − 1)/2 is the energy of the lower positive branch in units of γ₁. The explicit zeros in the theorems are the value of 1/b in the strong-field formula for u²/b, and the value of b in the comparison with the zero-field dispersion.
-/

open Real

namespace LandauLevelsAndZeroFieldDispersion

/-- The formula for the squared level energy divided by b, written in terms of 1/b, takes the value n − 1 at 1/b = 0. -/
theorem level_energy_sq_div_b_at_inv_b_zero (n : ℝ) (hn : 0 < n) :
    (0 + (2 * n - 1) - √(0 ^ 2 + 2 * (2 * n - 1) * 0 + 1)) / 2 = n - 1 := by
  simp
  ring

/-- With b set to zero at fixed q, the formula for the squared Landau-level energy gives the square of the zero-field energy u0. -/
theorem level_energy_sq_at_b_zero_eq_dispersion_sq (q u0 : ℝ) (hq : 0 < q) (eu0 : u0 = (√(1 + 4 * q) - 1) / 2) :
    (1 + 2 * q - √(1 + 4 * q + 0 ^ 2)) / 2 = u0 ^ 2 := by
  subst eu0
  grind

/-- The derivative of the zero-field energy with respect to q is 1/(1 + 2u0). -/
theorem deriv_zero_field_dispersion (q u0 : ℝ) (hq : 0 < q) (hne : 1 + 2 * u0 ≠ 0) (eu0 : u0 = (√(1 + 4 * q) - 1) / 2) :
    deriv (fun q ↦ (√(1 + 4 * q) - 1) / 2) q = 1 / (1 + 2 * u0) := by
  subst eu0
  have hder : HasDerivAt (fun q ↦ (√(1 + 4 * q) - 1) / 2) _ q :=
    (((((hasDerivAt_id' _).const_mul 4).const_add 1).sqrt (by positivity)).sub_const 1).div_const 2
  rw [hder.deriv]
  ring

/-- The local exponent of the zero-field dispersion, q/u0 times the derivative of the energy with respect to q, equals (1 + u0)/(1 + 2u0). -/
theorem local_exponent_zero_field_dispersion (q u0 : ℝ) (hq : 0 < q) (hne : u0 ≠ 0) (hne1 : 1 + 2 * u0 ≠ 0)
    (eu0 : u0 = (√(1 + 4 * q) - 1) / 2) :
    q * deriv (fun q ↦ (√(1 + 4 * q) - 1) / 2) q / u0 = (1 + u0) / (1 + 2 * u0) := by
  subst eu0
  have hder : HasDerivAt (fun q ↦ (√(1 + 4 * q) - 1) / 2) _ q :=
    (((((hasDerivAt_id' _).const_mul 4).const_add 1).sqrt (by positivity)).sub_const 1).div_const 2
  rw [hder.deriv]
  grind

end LandauLevelsAndZeroFieldDispersion
